import Mathlib

/-!
# Steps in the curvature correction to the Grahame equation

A charged sphere (geo = 2) or cylinder (geo = 1) lies in a 1:1 electrolyte. In Debye lengths, Aa is its radius, x the distance from centre or axis, and z = x−Aa. The potential uu, in units kT/e, has surface value y > 0 and vanishes at infinity. The field pp = −d(uu)/dx obeys the Poisson–Boltzmann equation d(pp)/dx = −sinh(uu)−geo·pp/x; its surface value is the reduced charge density. The symbol gam means tanh(uu/4); in the last theorem, its surface value tanh(y/4).

The curvature-corrected Grahame equation approximates this charge density by Q = 2sinh(uu/2)+2·geo·gam/x at the surface. Taken as given: the remainder pp−Q obeys a linear differential equation in x with source term R = geo·gam·(2−geo−geo·gam²)/x², and for the sphere the relative error in the charge density is at most gam²(1−gam²)/(4Aa²), with gam at the surface.
-/

open Real

namespace StepsInTheCurvatureCorrectionTo

/-- The chain-rule derivative of pp²/2 − (cosh uu − 1) with respect to x, with the slopes of pp and uu taken from the Poisson–Boltzmann equation and the definition of the field, equals −geo·pp²/x. -/
theorem planar_first_integral_rate_of_change (uu x geo pp : ℝ) (huu : 0 < uu) (hx : 0 < x) (hgeo : 0 < geo) (hpp : 0 < pp) :
    deriv (fun pp ↦ pp ^ 2 / 2) pp * ((-sinh uu) - geo * pp / x) + deriv (fun uu ↦ -(cosh uu - 1)) uu * (-pp) = (-geo) * pp ^ 2 / x := by
  have hder1 : HasDerivAt (fun pp ↦ pp ^ 2 / 2) _ pp :=
    ((hasDerivAt_id' _).fun_pow 2).div_const 2
  have hder2 : HasDerivAt (fun uu ↦ -(cosh uu - 1)) _ uu :=
    ((hasDerivAt_id' _).cosh.sub_const 1).fun_neg
  rw [hder1.deriv, hder2.deriv]
  ring

/-- At a distance z outside the surface, the inverse radial distance 1/(Aa + z) equals the inverse radius 1/Aa minus z/(Aa(Aa + z)). -/
theorem inverse_distance_eq_inverse_radius_sub_correction (z Aa : ℝ) (hz : 0 < z) (hAa : 0 < Aa) :
    1 / (Aa + z) = 1 / Aa - z / (Aa * (Aa + z)) := by
  field_simp
  ring

/-- For the potential y·Aa·exp(Aa − x)/x of a sphere in the linearised theory, the field at the surface, which is the reduced charge density, equals y(1 + 1/Aa). -/
theorem linearised_sphere_surface_field (y Aa : ℝ) (hy : 0 < y) (hAa : 0 < Aa) :
    -deriv (fun x ↦ y * Aa * exp (Aa - x) / x) Aa = y * (1 + 1 / Aa) := by
  have hder : HasDerivAt (fun x ↦ y * Aa * exp (Aa - x) / x) _ Aa :=
    (((hasDerivAt_id' _).const_sub Aa).exp.const_mul (y * Aa)).fun_div (hasDerivAt_id' _) (by positivity)
  rw [hder.deriv]
  simp only [Real.exp_add, Real.exp_sub, Real.exp_neg]
  field_simp
  ring

/-- For the sphere (geo = 2), the source term R of the remainder equation reduces to −4·gam³/x². -/
theorem remainder_source_term_sphere (x gam : ℝ) (hx : 0 < x) (hgam : 0 < gam) :
    2 * gam * (2 - 2 - 2 * gam ^ 2) / x ^ 2 = (-4) * gam ^ 3 / x ^ 2 := by
  ring

/-- For the cylinder (geo = 1), the source term R of the remainder equation reduces to gam·(1 − gam²)/x². -/
theorem remainder_source_term_cylinder (x gam : ℝ) (hx : 0 < x) (hgam : 0 < gam) :
    1 * gam * (2 - 1 - 1 * gam ^ 2) / x ^ 2 = gam * (1 - gam ^ 2) / x ^ 2 := by
  ring

/-- The coefficient gam²(1 − gam²)/4 of 1/Aa² in the sphere's relative error bound falls short of 1/16 by the non-negative amount (1 − 2·gam²)²/16. -/
theorem sphere_error_coefficient_eq_one_sixteenth_sub_square (gam : ℝ) (hgam : 0 < gam) :
    1 / 16 - gam ^ 2 * (1 - gam ^ 2) / 4 = (1 - 2 * gam ^ 2) ^ 2 / 16 := by
  ring

end StepsInTheCurvatureCorrectionTo
